import Mathlib

/-!
# Trapped oxide charge and its centroid from photo-I-V shifts

Electrons are trapped in the oxide of a metal–oxide–silicon capacitor. Photocurrent curves are compared before and after trapping, at equal photocurrent. The added charge varies only with depth, and the work-function difference and silicon voltage drop are unchanged. Equal photocurrent means equal oxide field at the emitting contact: the silicon for positive gate voltage, the gate for negative.

L is the oxide thickness, ep its absolute permittivity, and q1 the magnitude of the added charge per area, so the charge itself is −q1. c1 is the distance of the charge centroid from the gate. F0 is the change of the oxide field at the gate, positive towards the silicon. dp1 and dm1 are the gate-voltage shifts (after minus before) for positive and negative gate voltage. In the centroid formula L·a/(a + b), a is the shift dp1 and b is −dm1.
-/

open Real

namespace TrappedOxideChargeAndItsCentroid

/-- The expression for the gate-voltage change in terms of the field change at the gate, F0, equals the one in terms of the field change at the silicon, F0 − q1/ep. -/
theorem voltage_change_via_gate_field_eq_via_silicon_field (L ep F0 q1 c1 : ℝ) (hL : 0 < L) (hep : 0 < ep) (hF0 : 0 < F0) (hq1 : 0 < q1)
    (hc1 : 0 < c1) :
    L * F0 - q1 * (L - c1) / ep = L * (F0 - q1 / ep) + q1 * c1 / ep := by
  ring

/-- Given the two voltage shifts in terms of charge and centroid, their difference dm1 − dp1 times the permittivity over the thickness equals the added charge per area, −q1. -/
theorem added_charge_from_voltage_shifts (L ep q1 c1 dm1 dp1 : ℝ) (hL : 0 < L) (hep : 0 < ep) (hq1 : 0 < q1) (hc1 : 0 < c1)
    (edm1 : dm1 = (-q1) * (L - c1) / ep) (edp1 : dp1 = q1 * c1 / ep) :
    ep * (dm1 - dp1) / L = -q1 := by
  subst edp1 edm1
  field_simp
  ring

/-- The derivative of the centroid position L·a/(a + b) with respect to the positive-gate shift a is L·b/(a + b)². -/
theorem deriv_centroid_wrt_positive_gate_shift (L a b : ℝ) (hL : 0 < L) (ha : 0 < a) (hb : 0 < b) :
    deriv (fun a ↦ L * a / (a + b)) a = L * b / (a + b) ^ 2 := by
  have hder : HasDerivAt (fun a ↦ L * a / (a + b)) _ a :=
    ((hasDerivAt_id' _).const_mul L).fun_div ((hasDerivAt_id' _).add_const b) (by positivity)
  rw [hder.deriv]
  ring

/-- The derivative of the centroid position L·a/(a + b) with respect to b, the negative-gate shift with its sign reversed, is −L·a/(a + b)². -/
theorem deriv_centroid_wrt_neg_negative_gate_shift (L a b : ℝ) (hL : 0 < L) (ha : 0 < a) (hb : 0 < b) :
    deriv (fun b ↦ L * a / (a + b)) b = (-L) * a / (a + b) ^ 2 := by
  have hder : HasDerivAt (fun b ↦ L * a / (a + b)) _ b :=
    (hasDerivAt_const _ (L * a)).fun_div ((hasDerivAt_id' _).const_add a) (by positivity)
  rw [hder.deriv]
  ring

end TrappedOxideChargeAndItsCentroid
